import Mathlib

/-!
# Curl of a released cantilever with a stress gradient

A flat, homogeneous, isotropic, linearly elastic film carries the equibiaxial residual stress s0 + Gs·z, with tension positive. A cantilever of length L made from it is released and then bears no load. Strains and rotations are small, and the anchor fixes only the displacement and rotation at the root point, the origin.

The coordinates x, y and z run along the beam, across its width and upward from the mid-plane. s0 is the mean stress, Gs the stress gradient along z, Em Young's modulus and nu Poisson's ratio. The displacements from the flat state are −(1 − nu)(s0 + Gs·z)x/Em along x, the same with y for x along y, and (1 − nu)Gs(x² + y²)/(2Em) + 2nu(s0·z + Gs·z²/2)/Em along z. dil is the sum of their three normal strains, lam the first Lamé constant, and kap = (1 − nu)Gs/Em the curvature of the free beam.
-/

open Real

namespace CurlOfAReleasedCantileverWith

/-- The elastic normal stress along x that Hooke's law gives for the displacement field is the negative of the residual stress. -/
theorem elastic_stress_along_x_cancels_residual_stress (x y s0 Gs Em nu z dil lam : ℝ) (hx : 0 < x) (hy : 0 < y) (hs0 : 0 < s0) (hGs : 0 < Gs)
    (hEm : 0 < Em) (hnu : 0 < nu) (hne : (1 + nu) * (1 - 2 * nu) ≠ 0)
    (edil : dil = deriv (fun x ↦ (-(1 - nu)) * (s0 + Gs * z) * x / Em) x + deriv (fun y ↦ (-(1 - nu)) * (s0 + Gs * z) * y / Em) y + deriv (fun z ↦ (1 - nu) * Gs / Em * (x ^ 2 + y ^ 2) / 2 + 2 * nu * (s0 * z + Gs * z ^ 2 / 2) / Em) z)
    (elam : lam = Em * nu / ((1 + nu) * (1 - 2 * nu))) :
    lam * dil + Em / (1 + nu) * deriv (fun x ↦ (-(1 - nu)) * (s0 + Gs * z) * x / Em) x = -(s0 + Gs * z) := by
  subst elam edil
  have hder1 : HasDerivAt (fun x ↦ (-(1 - nu)) * (s0 + Gs * z) * x / Em) _ x :=
    ((hasDerivAt_id' _).const_mul ((-(1 - nu)) * (s0 + Gs * z))).div_const Em
  have hder2 : HasDerivAt (fun y ↦ (-(1 - nu)) * (s0 + Gs * z) * y / Em) _ y :=
    ((hasDerivAt_id' _).const_mul ((-(1 - nu)) * (s0 + Gs * z))).div_const Em
  have hder3 : HasDerivAt (fun z ↦ (1 - nu) * Gs / Em * (x ^ 2 + y ^ 2) / 2 + 2 * nu * (s0 * z + Gs * z ^ 2 / 2) / Em) _ z :=
    (((((hasDerivAt_id' _).const_mul s0).fun_add ((((hasDerivAt_id' _).fun_pow 2).const_mul Gs).div_const 2)).const_mul (2 * nu)).div_const Em).const_add ((1 - nu) * Gs / Em * (x ^ 2 + y ^ 2) / 2)
  rw [hder1.deriv, hder2.deriv, hder3.deriv]
  grind

/-- The elastic normal stress along y that Hooke's law gives for the displacement field is the negative of the residual stress. -/
theorem elastic_stress_along_y_cancels_residual_stress (x y s0 Gs Em nu z dil lam : ℝ) (hx : 0 < x) (hy : 0 < y) (hs0 : 0 < s0) (hGs : 0 < Gs)
    (hEm : 0 < Em) (hnu : 0 < nu) (hne : (1 + nu) * (1 - 2 * nu) ≠ 0)
    (edil : dil = deriv (fun x ↦ (-(1 - nu)) * (s0 + Gs * z) * x / Em) x + deriv (fun y ↦ (-(1 - nu)) * (s0 + Gs * z) * y / Em) y + deriv (fun z ↦ (1 - nu) * Gs / Em * (x ^ 2 + y ^ 2) / 2 + 2 * nu * (s0 * z + Gs * z ^ 2 / 2) / Em) z)
    (elam : lam = Em * nu / ((1 + nu) * (1 - 2 * nu))) :
    lam * dil + Em / (1 + nu) * deriv (fun y ↦ (-(1 - nu)) * (s0 + Gs * z) * y / Em) y = -(s0 + Gs * z) := by
  subst elam edil
  have hder1 : HasDerivAt (fun x ↦ (-(1 - nu)) * (s0 + Gs * z) * x / Em) _ x :=
    ((hasDerivAt_id' _).const_mul ((-(1 - nu)) * (s0 + Gs * z))).div_const Em
  have hder2 : HasDerivAt (fun y ↦ (-(1 - nu)) * (s0 + Gs * z) * y / Em) _ y :=
    ((hasDerivAt_id' _).const_mul ((-(1 - nu)) * (s0 + Gs * z))).div_const Em
  have hder3 : HasDerivAt (fun z ↦ (1 - nu) * Gs / Em * (x ^ 2 + y ^ 2) / 2 + 2 * nu * (s0 * z + Gs * z ^ 2 / 2) / Em) _ z :=
    (((((hasDerivAt_id' _).const_mul s0).fun_add ((((hasDerivAt_id' _).fun_pow 2).const_mul Gs).div_const 2)).const_mul (2 * nu)).div_const Em).const_add ((1 - nu) * Gs / Em * (x ^ 2 + y ^ 2) / 2)
  rw [hder1.deriv, hder2.deriv, hder3.deriv]
  grind

/-- In Hooke's law for the normal stress along z, the term from the strain along z and the term from dil cancel. -/
theorem elastic_stress_along_z_vanishes (x y s0 Gs Em nu z dil lam : ℝ) (hx : 0 < x) (hy : 0 < y) (hs0 : 0 < s0) (hGs : 0 < Gs)
    (hEm : 0 < Em) (hnu : 0 < nu) (hne : (1 + nu) * (1 - 2 * nu) ≠ 0)
    (edil : dil = deriv (fun x ↦ (-(1 - nu)) * (s0 + Gs * z) * x / Em) x + deriv (fun y ↦ (-(1 - nu)) * (s0 + Gs * z) * y / Em) y + deriv (fun z ↦ (1 - nu) * Gs / Em * (x ^ 2 + y ^ 2) / 2 + 2 * nu * (s0 * z + Gs * z ^ 2 / 2) / Em) z)
    (elam : lam = Em * nu / ((1 + nu) * (1 - 2 * nu))) :
    Em / (1 + nu) * deriv (fun z ↦ (1 - nu) * Gs / Em * (x ^ 2 + y ^ 2) / 2 + 2 * nu * (s0 * z + Gs * z ^ 2 / 2) / Em) z = (-lam) * dil := by
  subst elam edil
  have hder1 : HasDerivAt (fun z ↦ (1 - nu) * Gs / Em * (x ^ 2 + y ^ 2) / 2 + 2 * nu * (s0 * z + Gs * z ^ 2 / 2) / Em) _ z :=
    (((((hasDerivAt_id' _).const_mul s0).fun_add ((((hasDerivAt_id' _).fun_pow 2).const_mul Gs).div_const 2)).const_mul (2 * nu)).div_const Em).const_add ((1 - nu) * Gs / Em * (x ^ 2 + y ^ 2) / 2)
  have hder2 : HasDerivAt (fun x ↦ (-(1 - nu)) * (s0 + Gs * z) * x / Em) _ x :=
    ((hasDerivAt_id' _).const_mul ((-(1 - nu)) * (s0 + Gs * z))).div_const Em
  have hder3 : HasDerivAt (fun y ↦ (-(1 - nu)) * (s0 + Gs * z) * y / Em) _ y :=
    ((hasDerivAt_id' _).const_mul ((-(1 - nu)) * (s0 + Gs * z))).div_const Em
  rw [hder1.deriv, hder2.deriv, hder3.deriv]
  grind

/-- The slope of the upward displacement along x is the negative of the z-derivative of the displacement along x, so the xz shear strain is zero. -/
theorem shear_strain_xz_vanishes (x y s0 Gs Em nu z : ℝ) (hx : 0 < x) (hy : 0 < y) (hs0 : 0 < s0) (hGs : 0 < Gs)
    (hEm : 0 < Em) (hnu : 0 < nu) :
    deriv (fun x ↦ (1 - nu) * Gs / Em * (x ^ 2 + y ^ 2) / 2 + 2 * nu * (s0 * z + Gs * z ^ 2 / 2) / Em) x = -deriv (fun z ↦ (-(1 - nu)) * (s0 + Gs * z) * x / Em) z := by
  have hder1 : HasDerivAt (fun x ↦ (1 - nu) * Gs / Em * (x ^ 2 + y ^ 2) / 2 + 2 * nu * (s0 * z + Gs * z ^ 2 / 2) / Em) _ x :=
    (((((hasDerivAt_id' _).fun_pow 2).add_const (y ^ 2)).const_mul ((1 - nu) * Gs / Em)).div_const 2).add_const (2 * nu * (s0 * z + Gs * z ^ 2 / 2) / Em)
  have hder2 : HasDerivAt (fun z ↦ (-(1 - nu)) * (s0 + Gs * z) * x / Em) _ z :=
    (((((hasDerivAt_id' _).const_mul Gs).const_add s0).const_mul (-(1 - nu))).mul_const x).div_const Em
  rw [hder1.deriv, hder2.deriv]
  ring

/-- The slope of the upward displacement along y is the negative of the z-derivative of the displacement along y, so the yz shear strain is zero. -/
theorem shear_strain_yz_vanishes (x y s0 Gs Em nu z : ℝ) (hx : 0 < x) (hy : 0 < y) (hs0 : 0 < s0) (hGs : 0 < Gs)
    (hEm : 0 < Em) (hnu : 0 < nu) :
    deriv (fun y ↦ (1 - nu) * Gs / Em * (x ^ 2 + y ^ 2) / 2 + 2 * nu * (s0 * z + Gs * z ^ 2 / 2) / Em) y = -deriv (fun z ↦ (-(1 - nu)) * (s0 + Gs * z) * y / Em) z := by
  have hder1 : HasDerivAt (fun y ↦ (1 - nu) * Gs / Em * (x ^ 2 + y ^ 2) / 2 + 2 * nu * (s0 * z + Gs * z ^ 2 / 2) / Em) _ y :=
    (((((hasDerivAt_id' _).fun_pow 2).const_add (x ^ 2)).const_mul ((1 - nu) * Gs / Em)).div_const 2).add_const (2 * nu * (s0 * z + Gs * z ^ 2 / 2) / Em)
  have hder2 : HasDerivAt (fun z ↦ (-(1 - nu)) * (s0 + Gs * z) * y / Em) _ z :=
    (((((hasDerivAt_id' _).const_mul Gs).const_add s0).const_mul (-(1 - nu))).mul_const y).div_const Em
  rw [hder1.deriv, hder2.deriv]
  ring

/-- At the tip point x = L, y = z = 0, the upward displacement equals (1 − nu)·Gs·L²/(2·Em). -/
theorem tip_deflection_eq (s0 Gs L Em nu : ℝ) (hs0 : 0 < s0) (hGs : 0 < Gs) (hL : 0 < L) (hEm : 0 < Em)
    (hnu : 0 < nu) :
    (1 - nu) * Gs / Em * (L ^ 2 + 0 ^ 2) / 2 + 2 * nu * (s0 * 0 + Gs * 0 ^ 2 / 2) / Em = (1 - nu) * Gs * L ^ 2 / (2 * Em) := by
  ring

/-- In plane stress, a curvature (1 + nu)·kap along the beam with zero curvature across its width gives a bending stress gradient of magnitude Gs. -/
theorem curvature_without_transverse_bending_balances_stress_gradient (Gs Em nu kap : ℝ) (hGs : 0 < Gs) (hEm : 0 < Em) (hnu : 0 < nu) (hne : 1 - nu ^ 2 ≠ 0)
    (ekap : kap = (1 - nu) * Gs / Em) :
    Em * ((1 + nu) * kap + nu * 0) / (1 - nu ^ 2) = Gs := by
  subst ekap
  field_simp
  ring

end CurlOfAReleasedCantileverWith
